import Mathlib

/-!
# Weak-friction barrier crossing: the cubic separatrix and the flux balance for three wells

A particle with weak friction and thermal noise crosses barriers of height E_b ≫ k_BT. In the cubic well V = E_b(3y²−2y³), y is the displacement from the bottom divided by the bottom-to-top distance.

For three cosine wells on a circle, take a population deviation proportional to z^j in well j. With ε = (E−E_b)/k_BT, Rp and Rm are the transforms, with weight e^(sε), of the reduced flux arriving at the right barrier for ε>0 and ε<0; Lp and Lm belong to the left barrier. The factor g = exp(δs(s−1)) is the transformed distribution of the change of ε per passage, with mean loss δ. An arriving particle either entered over the opposite barrier or was reflected there. Physically z = e^(2πi/3); the theorems are algebraic identities for positive real z, g, Rm, Lm.
-/

open Real

namespace WeakFrictionBarrierCrossingTheCubic

/-- In the cubic well, the kinetic energy on the separatrix in units of the barrier height, (E_b − V)/E_b = 1 − 3y² + 2y³, equals (1 − y)²(1 + 2y). -/
theorem cubic_separatrix_kinetic_energy_factorizes (y : ℝ) :
    1 - 3 * y ^ 2 + 2 * y ^ 3 = (1 - y) ^ 2 * (1 + 2 * y) := by
  ring

/-- For positive real g, z, Rm, Lm with 1 − g/z ≠ 0, the expression Rp = (g·Lm − Rm)/(1 − g/z) satisfies the flux balance at the right barrier, Rp + Rm = g(Rp/z + Lm). -/
theorem right_barrier_flux_satisfies_balance (g z Rm Lm Rp : ℝ) (hg : 0 < g) (hz : 0 < z) (hRm : 0 < Rm) (hLm : 0 < Lm)
    (hne : 1 - g / z ≠ 0) (eRp : Rp = (g * Lm - Rm) / (1 - g / z)) :
    Rp + Rm = g * (Rp / z + Lm) := by
  subst eRp
  grind

/-- For positive real g, z, Rm, Lm with 1 − gz ≠ 0, the expression Lp = (g·Rm − Lm)/(1 − gz) satisfies the flux balance at the left barrier, Lp + Lm = g(z·Lp + Rm). -/
theorem left_barrier_flux_satisfies_balance (g z Rm Lm Lp : ℝ) (hg : 0 < g) (hz : 0 < z) (hRm : 0 < Rm) (hLm : 0 < Lm)
    (hne : 1 - g * z ≠ 0) (eLp : Lp = (g * Rm - Lm) / (1 - g * z)) :
    Lp + Lm = g * (z * Lp + Rm) := by
  subst eLp
  field_simp
  ring

/-- For positive real g, z, Rm, Lm and nonzero denominators, with Rp and Lp given by the solutions of the two balances, the net flux combination Rp − z·Lp equals −(1 − g²)/[(1 − gz)(1 − g/z)] times the combination Rm − z·Lm of reflected fluxes. -/
theorem net_flux_in_terms_of_reflected_fluxes (g z Rm Lm Lp Rp : ℝ) (hg : 0 < g) (hz : 0 < z) (hRm : 0 < Rm) (hLm : 0 < Lm)
    (hne : 1 - g * z ≠ 0) (hne1 : 1 - g / z ≠ 0) (hne2 : (1 - g * z) * (1 - g / z) ≠ 0)
    (eLp : Lp = (g * Rm - Lm) / (1 - g * z)) (eRp : Rp = (g * Lm - Rm) / (1 - g / z)) :
    Rp - z * Lp = (-(1 - g ^ 2)) / ((1 - g * z) * (1 - g / z)) * (Rm - z * Lm) := by
  subst eRp eLp
  grind

end WeakFrictionBarrierCrossingTheCubic
